import Mathlib

/-!
# A floating gate under X-rays: threshold shift and charge loss through two oxides

A floating gate holds the charge −Qm. Ca is its capacitance to the control gate, Cb its remaining capacitance. At control-gate voltage Vg its potential is (Ca·Vg + charge)/(Ca + Cb), up to a constant.

The control oxide has thickness d. A tunnel oxide of the same material, towards the substrate, has aa times its area and th times its thickness, hence aa/th times its capacitance and aa·th times its volume. X-rays give both the same uniform dose, with control gate and substrate grounded. Of the holes created in an oxide with field E, the fraction E/(E + E_c), the yield, reaches the floating gate; E_c is a constant.

The stored charge is measured by xx = Qm/(Ca·E_c·d). In units of E_c, the field is xx/(1 + aa/th) in the control oxide and that divided by th in the tunnel oxide. Without a tunnel oxide it is xx.
-/

open Real

namespace AFloatingGateUnderXRays

/-- Raising the control-gate voltage from Vg to Vg + Qm/Ca gives a floating gate with charge −Qm the same potential, Ca·Vg/(Ca + Cb), as an uncharged one has at Vg. -/
theorem threshold_shift_restores_floating_gate_potential (Ca Cb Vg Qm : ℝ) (hCa : 0 < Ca) (hCb : 0 < Cb) (hVg : 0 < Vg) (hQm : 0 < Qm) :
    (Ca * (Vg + Qm / Ca) - Qm) / (Ca + Cb) = Ca * Vg / (Ca + Cb) := by
  field_simp
  ring

/-- At equal stored charge, the sum of the hole yields of the control and tunnel oxides, weighted by their relative volumes 1 and aa·th, divided by the single-oxide yield xx/(xx + 1), equals (xx + 1)/(xx + 1 + aa/th) + aa·th·(xx + 1)/(xx + th + aa). -/
theorem two_oxide_to_single_oxide_hole_yield_ratio (xx aa th : ℝ) (hxx : 0 < xx) (haa : 0 < aa) (hth : 0 < th) :
    (xx / (1 + aa / th) / (xx / (1 + aa / th) + 1) + aa * th * (xx / (1 + aa / th) / th) / (xx / (1 + aa / th) / th + 1)) / (xx / (xx + 1)) = (xx + 1) / (xx + 1 + aa / th) + aa * th * (xx + 1) / (xx + th + aa) := by
  field_simp
  ring

end AFloatingGateUnderXRays
